import Mathlib

/-!
# Nucleation Barriers for Normal and Twinned Layers on Copper (111)

A new layer on a (111) copper film starts as a circular disc, one layer high, whose stacking either continues the order of the layers below (normal) or reverses it (twinned). The disc has radius r and height hh. Its side face costs the energy sig per area, equal for both stackings, and its top face adds no net surface energy. The free energy of forming the disc is 2π·r·hh·sig − π·r²·hh·gg, where gg is the net free energy released per volume of the disc. The nucleation barrier is the value of this energy at the critical radius sig/gg. Twinned stacking costs the extra energy u per disc area. Where the two stackings are compared, gg belongs to the normal disc, and the twinned disc has gg − u/hh in its place.
-/

open Real

namespace NucleationBarriersForNormalAndTwinned

/-- The derivative of the disc's formation energy with respect to its radius r is 2π·hh·(sig − r·gg). -/
theorem deriv_disc_formation_energy (r hh sig gg : ℝ) (hr : 0 < r) (hhh : 0 < hh) (hsig : 0 < sig) (hgg : 0 < gg) :
    deriv (fun r ↦ 2 * π * r * hh * sig - π * r ^ 2 * hh * gg) r = 2 * π * hh * (sig - r * gg) := by
  have hder : HasDerivAt (fun r ↦ 2 * π * r * hh * sig - π * r ^ 2 * hh * gg) _ r :=
    ((((hasDerivAt_id' _).const_mul (2 * π)).mul_const hh).mul_const sig).fun_sub (((((hasDerivAt_id' _).fun_pow 2).const_mul π).mul_const hh).mul_const gg)
  rw [hder.deriv]
  ring

/-- At the radius sig/gg, the formation energy of the disc equals π·hh·sig²/gg. -/
theorem disc_formation_energy_at_critical_radius (hh sig gg : ℝ) (hhh : 0 < hh) (hsig : 0 < sig) (hgg : 0 < gg) :
    2 * π * (sig / gg) * hh * sig - π * (sig / gg) ^ 2 * hh * gg = π * hh * sig ^ 2 / gg := by
  field_simp
  ring

/-- The barrier for a twinned disc minus the barrier for a normal disc equals π·sig²·u/(gg·(gg − u/hh)). -/
theorem twinned_barrier_sub_normal_barrier (hh sig gg u : ℝ) (hhh : 0 < hh) (hsig : 0 < sig) (hgg : 0 < gg) (hu : 0 < u)
    (hne : gg - u / hh ≠ 0) (hne1 : gg * (gg - u / hh) ≠ 0) :
    π * hh * sig ^ 2 / (gg - u / hh) - π * hh * sig ^ 2 / gg = π * sig ^ 2 * u / (gg * (gg - u / hh)) := by
  grind

end NucleationBarriersForNormalAndTwinned
